# Hydrogenic 1s and 2p electrons: direct repulsion 59Z/243, exchange 112Z/6561

For hydrogenic 1s and 2p orbitals of the same nuclear charge \(Z>0\), the direct Coulomb integral is \(J=\tfrac{59}{243}Z\) and the exchange integral is \(K=\tfrac{112}{6561}Z\), in hartree. The symmetric and antisymmetric combinations of the two orbital products therefore have repulsion energies \(J+K=\tfrac{1705}{6561}Z\) and \(J-K=\tfrac{1481}{6561}Z\).

```lean
import Mathlib

open MeasureTheory Set Filter Matrix
open Real (exp)
open scoped Topology

namespace OneSTwoPSplitting

noncomputable section

/-- The function `f` is integrable over all radii `r > 0`, with integral `I`. -/
def HasRadialIntegral (f : ℝ → ℝ) (I : ℝ) : Prop :=
  IntegrableOn f (Ioi 0) ∧ ∫ r in Ioi (0 : ℝ), f r = I

/-- Radial part of order `k` in the multipole expansion of the Coulomb repulsion. -/
def multipole (k : ℕ) (r s : ℝ) : ℝ := min r s ^ k / max r s ^ (k + 1)

/-- Slater integral of order `k` between the radial densities `f` and `g`. -/
def slater (k : ℕ) (f g : ℝ → ℝ) : ℝ :=
  ∫ s in Ioi (0 : ℝ), ∫ r in Ioi (0 : ℝ), f r * g s * multipole k r s

/-- Radial function (times `r`) of the 1s orbital at nuclear charge `Z`. -/
def oneS (Z r : ℝ) : ℝ := 2 * Z * √Z * r * exp (-(Z * r))

/-- Radial function (times `r`) of the 2p orbital at nuclear charge `Z`. -/
def twoP (Z r : ℝ) : ℝ := Z ^ 2 * √Z * r ^ 2 * exp (-(Z * r / 2)) / √24

/-- Direct Coulomb integral between a 1s and a 2p electron. -/
def coulombJ (Z : ℝ) : ℝ := slater 0 (fun r => oneS Z r ^ 2) (fun s => twoP Z s ^ 2)

/-- Exchange integral of 1s and 2p: the dipole Slater integral with angular factor 1/3. -/
def exchangeK (Z : ℝ) : ℝ :=
  slater 1 (fun r => oneS Z r * twoP Z r) (fun s => oneS Z s * twoP Z s) / 3

/-- Electron repulsion in the basis of the products 1s(1)2p(2) and 2p(1)1s(2). -/
def repulsion (Z : ℝ) : Matrix (Fin 2) (Fin 2) ℝ :=
  !![coulombJ Z, exchangeK Z; exchangeK Z, coulombJ Z]

/-- A finite sum of terms `c r^n exp(-a r)` with `a > 0`, listed as `(c, n, a)`, has
radial integral equal to the sum of `c n! / a^(n+1)`. -/
theorem radial_sum (L : List (ℝ × ℕ × ℝ)) (hL : ∀ t ∈ L, 0 < t.2.2) {g : ℝ → ℝ} {I : ℝ}
    (hg : ∀ r, 0 < r → g r = (L.map fun t => t.1 * (r ^ t.2.1 * exp (-(t.2.2 * r)))).sum)
    (hI : (L.map fun t => t.1 * ((t.2.1.factorial : ℝ) / t.2.2 ^ (t.2.1 + 1))).sum = I) :
    HasRadialIntegral g I := by
  -- a single term is a Gamma integral; its value is nonzero, so it is integrable
  have moment : ∀ (n : ℕ) (a : ℝ), 0 < a →
      HasRadialIntegral (fun r => r ^ n * exp (-(a * r))) (n.factorial / a ^ (n + 1)) := by
    intro n a ha
    have h := Real.integral_rpow_mul_exp_neg_mul_Ioi (a := (n : ℝ) + 1) (r := a)
      (by positivity) ha
    have e : (n : ℝ) + 1 - 1 = n := by ring
    have e2 := Real.rpow_natCast (1 / a) (n + 1)
    rw [Nat.cast_add, Nat.cast_one] at e2
    rw [Real.Gamma_nat_eq_factorial, e2, one_div, inv_pow, ← div_eq_inv_mul] at h
    simp only [e, Real.rpow_natCast] at h
    refine ⟨?_, h⟩
    by_contra hn
    have h0 := integral_undef hn
    have hpos : (0 : ℝ) < n.factorial / a ^ (n + 1) := by positivity
    exact hpos.ne' (h.symm.trans h0)
  have key : HasRadialIntegral
      (fun r => (L.map fun t => t.1 * (r ^ t.2.1 * exp (-(t.2.2 * r)))).sum) I := by
    rw [← hI]
    clear hg hI
    induction L with
    | nil => simp [HasRadialIntegral]
    | cons t L ih =>
      obtain ⟨h1, h2⟩ := ih (fun x hx => hL x (List.mem_cons_of_mem _ hx))
      obtain ⟨m1, m2⟩ := moment t.2.1 t.2.2 (hL t (by simp))
      have k1 := Integrable.const_mul m1 t.1
      simp only [List.map_cons, List.sum_cons]
      exact ⟨Integrable.add k1 h1, by rw [integral_add k1 h1, integral_const_mul, m2, h2]⟩
  have e : EqOn g _ (Ioi 0) := fun r hr => hg r hr
  exact ⟨key.1.congr_fun e.symm measurableSet_Ioi,
    (setIntegral_congr_fun measurableSet_Ioi e).trans key.2⟩

/-- Multipole potential at radius `s` of the density `r^(k+2) exp(-b r)`, where `p` solves
`p' = b p - r^(2k+2)`. -/
theorem multipole_potential (k : ℕ) {b s : ℝ} {p : ℝ → ℝ} (hb : 0 < b) (hs : 0 < s)
    (hp : ∀ r, HasDerivAt p (b * p r - r ^ (2 * k + 2)) r) :
    HasRadialIntegral (fun r => r ^ (k + 2) * exp (-(b * r)) * multipole k r s)
      ((p 0 - p s * exp (-(b * s))) / s ^ (k + 1)
        + s ^ k * ((s / b + 1 / b ^ 2) * exp (-(b * s)))) := by
  have hE : ∀ r, HasDerivAt (fun x => exp (-(b * x))) (-b * exp (-(b * r))) r := fun r =>
    (((hasDerivAt_id' r).const_mul b).fun_neg.exp).congr_deriv (by ring)
  have hF : ∀ r, HasDerivAt (fun x => -(p x * exp (-(b * x))) / s ^ (k + 1))
      (r ^ (2 * k + 2) * exp (-(b * r)) / s ^ (k + 1)) r := fun r =>
    (((hp r).fun_mul (hE r)).fun_neg.div_const _).congr_deriv (by ring)
  have hG : ∀ r, HasDerivAt (fun x => -(s ^ k * ((x / b + 1 / b ^ 2) * exp (-(b * x)))))
      (s ^ k * (r * exp (-(b * r)))) r := fun r =>
    ((((((hasDerivAt_id' r).div_const b).add_const (1 / b ^ 2)).fun_mul
      (hE r)).const_mul (s ^ k)).fun_neg).congr_deriv (by field_simp; ring)
  have hlim : Tendsto (fun x => -(s ^ k * ((x / b + 1 / b ^ 2) * exp (-(b * x)))))
      atTop (𝓝 0) := by
    have ht : Tendsto (fun x : ℝ => b * x) atTop atTop := tendsto_id.const_mul_atTop hb
    have h : Tendsto (fun x => -(s ^ k / b ^ 2) *
        ((b * x) ^ 1 * exp (-(b * x)) + (b * x) ^ 0 * exp (-(b * x)))) atTop
        (𝓝 (-(s ^ k / b ^ 2) * (0 + 0))) :=
      (((Real.tendsto_pow_mul_exp_neg_atTop_nhds_zero 1).comp ht).add
        ((Real.tendsto_pow_mul_exp_neg_atTop_nhds_zero 0).comp ht)).const_mul _
    rw [add_zero, mul_zero] at h
    exact h.congr (fun x => by field_simp)
  have hpos : ∀ r ∈ Ioi s, 0 ≤ s ^ k * (r * exp (-(b * r))) := fun r hr => by
    have : 0 < r := hs.trans hr
    positivity
  -- the kernel takes different forms inside and outside the radius s
  have h1 : EqOn (fun r => r ^ (2 * k + 2) * exp (-(b * r)) / s ^ (k + 1))
      (fun r => r ^ (k + 2) * exp (-(b * r)) * multipole k r s) (Ioc 0 s) := fun r hr => by
    simp only [multipole, min_eq_left hr.2, max_eq_right hr.2]
    ring
  have h2 : EqOn (fun r => s ^ k * (r * exp (-(b * r))))
      (fun r => r ^ (k + 2) * exp (-(b * r)) * multipole k r s) (Ioi s) := fun r hr => by
    have hr' : s < r := hr
    have hr0 : r ≠ 0 := (hs.trans hr').ne'
    simp only [multipole, min_eq_right hr'.le, max_eq_left hr'.le]
    rw [show r ^ (k + 2) = r ^ (k + 1) * r by ring]
    field_simp
  have hc : Continuous (fun r => r ^ (2 * k + 2) * exp (-(b * r)) / s ^ (k + 1)) := by
    fun_prop
  have j0 : IntegrableOn (fun r => r ^ (2 * k + 2) * exp (-(b * r)) / s ^ (k + 1))
      (Icc 0 s) volume := hc.integrableOn_Icc
  have j1 := (j0.mono_set Ioc_subset_Icc_self).congr_fun h1 measurableSet_Ioc
  have j2 := (integrableOn_Ioi_deriv_of_nonneg' (fun r _ => hG r) hpos hlim).congr_fun h2
    measurableSet_Ioi
  have e1 := intervalIntegral.integral_eq_sub_of_hasDerivAt (fun r _ => hF r)
    (hc.intervalIntegrable 0 s)
  rw [intervalIntegral.integral_of_le hs.le, setIntegral_congr_fun measurableSet_Ioc h1] at e1
  have e2 := integral_Ioi_of_hasDerivAt_of_nonneg' (fun r _ => hG r) hpos hlim
  rw [setIntegral_congr_fun measurableSet_Ioi h2] at e2
  have hd : Disjoint (Ioc 0 s) (Ioi s) :=
    Set.disjoint_left.2 fun r h h' => not_lt_of_ge h.2 h'
  rw [HasRadialIntegral, ← Ioc_union_Ioi_eq_Ioi hs.le]
  refine ⟨j1.union j2, ?_⟩
  rw [setIntegral_union hd measurableSet_Ioi j1 j2, e1, e2]
  simp only [mul_zero, neg_zero, Real.exp_zero]
  ring

/-- A Slater integral is the radial integral of one density times the potential of the other. -/
theorem slater_of_potential {k : ℕ} {f g V : ℝ → ℝ} {I : ℝ}
    (hV : ∀ s, 0 < s → HasRadialIntegral (fun r => f r * multipole k r s) (V s))
    (h : HasRadialIntegral (fun s => g s * V s) I) : slater k f g = I := by
  rw [← h.2, slater]
  refine setIntegral_congr_fun measurableSet_Ioi (fun s hs => ?_)
  try dsimp only
  rw [← (hV s hs).2, ← integral_const_mul]
  refine integral_congr_ae (ae_of_all _ fun r => ?_)
  try dsimp only
  ring

/-- Scaling law of Slater integrals when both densities are contracted by a factor `Z`. -/
theorem slater_scaling (k : ℕ) (c d : ℝ) (f g : ℝ → ℝ) {Z : ℝ} (hZ : 0 < Z) :
    slater k (fun r => c * f (Z * r)) (fun s => d * g (Z * s)) = c * d / Z * slater k f g := by
  -- the kernel is homogeneous of degree -1
  have hk : ∀ r s, multipole k r s = Z * multipole k (Z * r) (Z * s) := fun r s => by
    have h1 : Z * (Z ^ k / Z ^ (k + 1)) = 1 := by
      rw [pow_succ]
      field_simp
    rw [multipole, multipole, ← mul_min_of_nonneg _ _ hZ.le, ← mul_max_of_nonneg _ _ hZ.le,
      mul_pow, mul_pow, mul_div_mul_comm, ← mul_assoc, h1, one_mul]
  have inner : ∀ s, ∫ r in Ioi (0 : ℝ), c * f (Z * r) * (d * g (Z * s)) * multipole k r s
      = c * d * ∫ r in Ioi (0 : ℝ), f r * g (Z * s) * multipole k r (Z * s) := fun s => by
    have h := integral_comp_mul_left_Ioi
      (fun r => f r * g (Z * s) * multipole k r (Z * s)) 0 hZ
    rw [mul_zero, smul_eq_mul] at h
    have h2 : ∫ r in Ioi (0 : ℝ), c * f (Z * r) * (d * g (Z * s)) * multipole k r s
        = ∫ r in Ioi (0 : ℝ),
          c * d * Z * (f (Z * r) * g (Z * s) * multipole k (Z * r) (Z * s)) :=
      integral_congr_ae (ae_of_all _ fun r => by
        dsimp only
        rw [hk r s]
        ring)
    rw [h2, integral_const_mul, h, mul_assoc (c * d) Z, mul_inv_cancel_left₀ hZ.ne']
  have o := integral_comp_mul_left_Ioi
    (fun s => ∫ r in Ioi (0 : ℝ), f r * g s * multipole k r s) 0 hZ
  rw [mul_zero, smul_eq_mul] at o
  simp only [slater, inner]
  rw [integral_const_mul, o]
  ring

/-- The 1s density, the 2p density and the 1s2p overlap density as functions of `Z r`. -/
theorem densities {Z : ℝ} (hZ : 0 < Z) (r : ℝ) :
    oneS Z r ^ 2 = 4 * Z * ((Z * r) ^ 2 * exp (-(2 * (Z * r)))) ∧
    twoP Z r ^ 2 = Z / 24 * ((Z * r) ^ 4 * exp (-(1 * (Z * r)))) ∧
    oneS Z r * twoP Z r = 2 * Z / √24 * ((Z * r) ^ 3 * exp (-(3 / 2 * (Z * r)))) := by
  have hq : √Z ^ 2 = Z := Real.sq_sqrt hZ.le
  have h24 : √(24 : ℝ) ^ 2 = 24 := Real.sq_sqrt (by norm_num)
  have e1 : exp (-(2 * (Z * r))) = exp (-(Z * r)) ^ 2 := by
    rw [sq, ← Real.exp_add]; congr 1; ring
  have e2 : exp (-(1 * (Z * r))) = exp (-(Z * r / 2)) ^ 2 := by
    rw [sq, ← Real.exp_add]; congr 1; ring
  have e3 : exp (-(3 / 2 * (Z * r))) = exp (-(Z * r)) * exp (-(Z * r / 2)) := by
    rw [← Real.exp_add]; congr 1; ring
  refine ⟨?_, ?_, ?_⟩
  · rw [e1, oneS]
    linear_combination (4 * Z ^ 2 * r ^ 2 * exp (-(Z * r)) ^ 2) * hq
  · rw [e2, twoP, div_pow, h24]
    linear_combination (Z ^ 4 * r ^ 4 * exp (-(Z * r / 2)) ^ 2 / 24) * hq
  · rw [e3, oneS, twoP]
    linear_combination (2 * Z ^ 3 * r ^ 3 * exp (-(Z * r)) * exp (-(Z * r / 2)) / √24) * hq

/-- The 1s and 2p radial functions are normalised. -/
theorem normalised {Z : ℝ} (hZ : 0 < Z) :
    HasRadialIntegral (fun r => oneS Z r ^ 2) 1 ∧
    HasRadialIntegral (fun r => twoP Z r ^ 2) 1 := by
  constructor
  · refine radial_sum [(4 * Z ^ 3, 2, 2 * Z)] ?_ (fun r _ => ?_) ?_
    · simp [hZ]
    · simp only [List.map_cons, List.map_nil, List.sum_cons, List.sum_nil]
      rw [(densities hZ r).1, mul_assoc 2 Z r]
      ring
    · simp only [List.map_cons, List.map_nil, List.sum_cons, List.sum_nil, Nat.factorial]
      field_simp
      norm_num
      ring
  · refine radial_sum [(Z ^ 5 / 24, 4, Z)] ?_ (fun r _ => ?_) ?_
    · simp [hZ]
    · simp only [List.map_cons, List.map_nil, List.sum_cons, List.sum_nil]
      rw [(densities hZ r).2.1, one_mul]
      ring
    · simp only [List.map_cons, List.map_nil, List.sum_cons, List.sum_nil, Nat.factorial]
      field_simp
      norm_num
      ring

/-- The direct 1s2p Coulomb integral is `59 Z / 243`. -/
theorem coulombJ_eq {Z : ℝ} (hZ : 0 < Z) : coulombJ Z = 59 / 243 * Z := by
  have hp : ∀ r : ℝ, HasDerivAt (fun x : ℝ => 1 / 2 * x ^ 2 + 1 / 2 * x + 1 / 4)
      (2 * (1 / 2 * r ^ 2 + 1 / 2 * r + 1 / 4) - r ^ (2 * 0 + 2)) r := fun r =>
    ((((hasDerivAt_pow 2 r).const_mul (1 / 2 : ℝ)).fun_add
      ((hasDerivAt_id' r).const_mul (1 / 2 : ℝ))).add_const (1 / 4 : ℝ)).congr_deriv
      (by push_cast; ring)
  have h0 : slater 0 (fun r => r ^ 2 * exp (-(2 * r))) (fun s => s ^ 4 * exp (-(1 * s)))
      = 118 / 81 := by
    refine slater_of_potential
      (fun s hs => multipole_potential 0 (b := 2) (by norm_num) hs hp) ?_
    refine radial_sum [(1 / 4, 3, 1), (-1 / 4, 4, 3), (-1 / 4, 3, 3)] ?_ (fun s hs => ?_) ?_
    · simp only [List.forall_mem_cons]
      norm_num
    · have e : exp (-(3 * s)) = exp (-(1 * s)) * exp (-(2 * s)) := by
        rw [← Real.exp_add]; congr 1; ring
      simp only [List.map_cons, List.map_nil, List.sum_cons, List.sum_nil]
      rw [e]
      generalize exp (-(1 * s)) = x
      generalize exp (-(2 * s)) = y
      field_simp
      ring
    · norm_num [Nat.factorial]
  have h := slater_scaling 0 (4 * Z) (Z / 24) (fun r => r ^ 2 * exp (-(2 * r)))
    (fun s => s ^ 4 * exp (-(1 * s))) hZ
  have hz : 4 * Z * (Z / 24) / Z = Z / 6 := by
    field_simp
    norm_num
  rw [h0, hz] at h
  rw [coulombJ, funext fun r => (densities hZ r).1, funext fun r => (densities hZ r).2.1]
  refine h.trans ?_
  ring

/-- The 1s2p exchange integral is `112 Z / 6561`. -/
theorem exchangeK_eq {Z : ℝ} (hZ : 0 < Z) : exchangeK Z = 112 / 6561 * Z := by
  have hp : ∀ r : ℝ, HasDerivAt (fun x : ℝ => 2 / 3 * x ^ 4 + 16 / 9 * x ^ 3 + 32 / 9 * x ^ 2
        + 128 / 27 * x + 256 / 81)
      (3 / 2 * (2 / 3 * r ^ 4 + 16 / 9 * r ^ 3 + 32 / 9 * r ^ 2 + 128 / 27 * r + 256 / 81)
        - r ^ (2 * 1 + 2)) r := fun r =>
    ((((((hasDerivAt_pow 4 r).const_mul (2 / 3 : ℝ)).fun_add
      ((hasDerivAt_pow 3 r).const_mul (16 / 9 : ℝ))).fun_add
      ((hasDerivAt_pow 2 r).const_mul (32 / 9 : ℝ))).fun_add
      ((hasDerivAt_id' r).const_mul (128 / 27 : ℝ))).add_const (256 / 81 : ℝ)).congr_deriv
      (by push_cast; ring)
  have h0 : slater 1 (fun r => r ^ 3 * exp (-(3 / 2 * r))) (fun s => s ^ 3 * exp (-(3 / 2 * s)))
      = 224 / 729 := by
    refine slater_of_potential
      (fun s hs => multipole_potential 1 (b := 3 / 2) (by norm_num) hs hp) ?_
    refine radial_sum [(256 / 81, 1, 3 / 2), (-4 / 3, 4, 3), (-32 / 9, 3, 3),
      (-128 / 27, 2, 3), (-256 / 81, 1, 3)] ?_ (fun s hs => ?_) ?_
    · simp only [List.forall_mem_cons]
      norm_num
    · have e : exp (-(3 * s)) = exp (-(3 / 2 * s)) * exp (-(3 / 2 * s)) := by
        rw [← Real.exp_add]; congr 1; ring
      simp only [List.map_cons, List.map_nil, List.sum_cons, List.sum_nil]
      rw [e]
      generalize exp (-(3 / 2 * s)) = x
      field_simp
      ring
    · norm_num [Nat.factorial]
  have h := slater_scaling 1 (2 * Z / √24) (2 * Z / √24) (fun r => r ^ 3 * exp (-(3 / 2 * r)))
    (fun s => s ^ 3 * exp (-(3 / 2 * s))) hZ
  have hz : 2 * Z / √24 * (2 * Z / √24) / Z = Z / 6 := by
    rw [div_mul_div_comm, Real.mul_self_sqrt (by norm_num)]
    field_simp
    norm_num
  rw [h0, hz] at h
  rw [exchangeK, funext fun r => (densities hZ r).2.2]
  refine (congrArg (· / 3) h).trans ?_
  ring

/-- The symmetric and antisymmetric combinations of 1s(1)2p(2) and 2p(1)1s(2) are eigenvectors
of the repulsion matrix, with eigenvalues `1705 Z / 6561` and `1481 Z / 6561`. -/
theorem one_s_two_p_splitting {Z : ℝ} (hZ : 0 < Z) :
    repulsion Z *ᵥ ![1, 1] = (1705 / 6561 * Z) • ![1, 1] ∧
    repulsion Z *ᵥ ![1, -1] = (1481 / 6561 * Z) • ![1, -1] := by
  rw [repulsion, coulombJ_eq hZ, exchangeK_eq hZ]
  constructor <;> ext i <;> fin_cases i <;>
    simp [Matrix.mulVec, dotProduct, Fin.sum_univ_succ] <;> ring

end

end OneSTwoPSplitting
```

```lean
#print axioms OneSTwoPSplitting.normalised
#print axioms OneSTwoPSplitting.exchangeK_eq
#print axioms OneSTwoPSplitting.one_s_two_p_splitting
```

```
'OneSTwoPSplitting.normalised' depends on axioms: [propext, Classical.choice, Quot.sound]
'OneSTwoPSplitting.exchangeK_eq' depends on axioms: [propext, Classical.choice, Quot.sound]
'OneSTwoPSplitting.one_s_two_p_splitting' depends on axioms: [propext, Classical.choice, Quot.sound]
```

## Orbitals, kernel and repulsion matrix

The functions `oneS` and `twoP` are the radial functions multiplied by \(r\), in atomic units:

\[
u(r)=2Z^{3/2}\,r\,e^{-Zr},\qquad v(r)=\frac{Z^{5/2}}{\sqrt{24}}\,r^2e^{-Zr/2}.
\]

The theorem `normalised` confirms that \(u^2\) and \(v^2\) each integrate to 1 over \(r>0\). For radial densities \(f\) and \(g\), `slater k f g` is the iterated integral

\[
\int_0^\infty\!\!\int_0^\infty f(r)\,g(s)\,\frac{\min(r,s)^k}{\max(r,s)^{k+1}}\,dr\,ds ,
\]

where the fraction, `multipole k r s`, is the radial part of order \(k\) in the expansion of \(1/r_{12}\). `coulombJ` takes \(k=0\) with \(u^2\) and \(v^2\). `exchangeK` takes \(k=1\) with \(uv\) twice and divides by 3. That factor stands for the angular integral of an s–p product, which selects the dipole term; it is put in by definition, as is the selection of \(k\).

The matrix `repulsion Z` has \(J\) on the diagonal and \(K\) off it, in the basis 1s(1)2p(2), 2p(1)1s(2), with the same 2p component in both. `one_s_two_p_splitting` says that \((1,1)\) and \((1,-1)\) are eigenvectors; the normalised states are \((1,\pm1)/\sqrt2\). Spin does not appear in the Lean code. By the Pauli principle the symmetric combination belongs to the singlet and the antisymmetric one to the triplet, so the triplet lies lower by \(2K=\tfrac{224}{6561}Z\). This is the first-order 1s2p splitting of a two-electron atom in a model with unscreened orbitals and no mixing with other configurations.

## From multipole potentials to the two numbers

In terms of \(x=Zr\), the densities are

\[
u^2=4Z\,x^2e^{-2x},\qquad v^2=\tfrac{Z}{24}\,x^4e^{-x},\qquad uv=\tfrac{2Z}{\sqrt{24}}\,x^3e^{-3x/2}.
\]

The kernel is homogeneous of degree \(-1\). Rescaling both radii gives \(Z^{-2}\) from the measures and \(Z\) from the kernel, hence one factor \(1/Z\). In both integrals the prefactors then combine to \(Z/6\).

For the direct integral, split the potential of \(r^2e^{-2r}\) at the field point \(s\):

\[
V_0(s)=\frac1s\int_0^s r^2e^{-2r}dr+\int_s^\infty re^{-2r}dr
=\frac1{4s}-e^{-2s}\Big(\frac14+\frac1{4s}\Big).
\]

Multiplying by \(s^4e^{-s}\) and using \(\int_0^\infty s^ne^{-as}ds=n!/a^{n+1}\) gives

\[
\frac32-\frac2{81}-\frac1{54}=\frac{118}{81},\qquad J=\frac Z6\cdot\frac{118}{81}=\frac{59}{243}Z .
\]

For exchange, the dipole potential of \(r^3e^{-3r/2}\) is

\[
\begin{aligned}
V_1(s)&=\frac1{s^2}\int_0^s r^4e^{-3r/2}dr+s\int_s^\infty re^{-3r/2}dr\\
&=\frac{256}{81s^2}-e^{-3s/2}\Big(\frac{4s}3+\frac{32}9+\frac{128}{27s}+\frac{256}{81s^2}\Big).
\end{aligned}
\]

Multiplying by \(s^3e^{-3s/2}\) and integrating gives

\[
\frac{1024-96-192-256-256}{729}=\frac{224}{729},\qquad K=\frac13\cdot\frac Z6\cdot\frac{224}{729}=\frac{112}{6561}Z .
\]

Finally, the matrix sends \((1,\pm1)\) to \((J\pm K)(1,\pm1)\), and \(J=\tfrac{1593}{6561}Z\).

## How the Lean proof follows these steps

`HasRadialIntegral f I` records integrability together with the value. `radial_sum` proves both for finite sums of \(c\,r^ne^{-ar}\) with \(a>0\). Since Lean assigns 0 to the integral of a non-integrable function, the nonzero Gamma value already shows that each term is integrable.

`multipole_potential` splits the half-line at \(s\). For the inner part it takes a function \(p\) with \(p'=bp-r^{2k+2}\), so that \(-p\,e^{-br}\) is an antiderivative of \(r^{2k+2}e^{-br}\). The theorems `coulombJ_eq` and `exchangeK_eq` each choose an explicit polynomial for \(p\); `hp` is the proof that it satisfies this equation. They then use `slater_of_potential` to reduce the double integral to a single one, `radial_sum` to evaluate it, and `slater_scaling` with `densities` to restore \(Z\). The last theorem inserts both values and checks the matrix products entry by entry.

## The 1s² integral and radial grids

The potential \(V_0\) also yields the repulsion of two 1s electrons, a value not proved in the Lean code. Integrating it against \(s^2e^{-2s}\) gives \(\tfrac5{128}\), and the prefactor \(16Z\) turns this into \(\tfrac58Z\).

Atomic programs that work on a radial grid can compute Slater integrals in the same order: accumulate the inner and outer parts of the potential, then integrate it against the second density. For these unscreened hydrogenic orbitals, the exact values against which such a routine can be compared are \(J=\tfrac{59}{243}Z\) for \(k=0\) and \(3K=\tfrac{112}{2187}Z\) for \(k=1\), the latter before the angular factor \(\tfrac13\) is applied.
